import Mathlib

/-!
# Telescoping identities for the Ališauskas–Jucys triple sum of the 9j symbol

The 9j symbol with rows (a b c), (d e f), (g h i) is a sum, over an intermediate angular momentum k, of products of three 6j symbols. Expanding these with summation indices x, y, z leaves the inner sum Σₖ (2k+1)w(k), where

w(k) = (k+β)!(k+γ)! / [(k−β)!(k−γ)!(α−k)!(α+k+1)!],

with α = d+i−f+x, β = b+i−h−y and γ = a+d−b−z. A recurrence in α for this sum follows by telescoping with

T(k) = (k−β)(k−γ)(α+k+1)w(k),

for which T(k+1) = (k+β+1)(k+γ+1)(α−k)w(k).

In the theorems, k is the intermediate angular momentum in units of ħ, and al, be, ga stand for α, β, γ, all treated as arbitrary real numbers. The symbol dT is the factor multiplying w(k) in T(k) − T(k+1). Its expression as the difference of the two cubic polynomials above is the hypothesis of both theorems.
-/

open Real

namespace TelescopingIdentitiesForTheAliAuskas

/-- The difference dT of the two cubic polynomials equals the multiplicity 2k+1 of the intermediate angular momentum times k(k+1) + βγ − α(β+γ+1). -/
theorem telescoping_difference_has_factor_two_k_plus_one (k al be ga dT : ℝ)
    (edT : dT = (k - be) * (k - ga) * (al + k + 1) - (k + be + 1) * (k + ga + 1) * (al - k)) :
    dT = (2 * k + 1) * (k * (k + 1) + be * ga - al * (be + ga + 1)) := by
  subst edT
  ring

/-- The difference dT of the two cubic polynomials equals 2k+1 times (α−β)(α−γ) − (α−k)(α+k+1), in which the first product is independent of k. -/
theorem telescoping_difference_in_recurrence_form (k al be ga dT : ℝ)
    (edT : dT = (k - be) * (k - ga) * (al + k + 1) - (k + be + 1) * (k + ga + 1) * (al - k)) :
    dT = (2 * k + 1) * ((al - be) * (al - ga) - (al - k) * (al + k + 1)) := by
  subst edT
  ring

end TelescopingIdentitiesForTheAliAuskas
